import Mathlib

/-!
# Phase difference of a grating encoder under lateral and height motion

A reflecting scale of period p translates by x across its lines and z along its outward normal. A plane wave of wavelength λ and wavenumber K = 2π/λ arrives at angle th to the normal and splits into orders ±m. With s = mλ/p, so that K = 2πm/(sp), the orders leave at angles whose sines are sin th ± s; both are assumed to propagate. Their cosines are cp (order +m) and cm (order −m), and cs = √(1 − s²). The translation adds to each order the phase (q_in − q_out)·(x, z), with incident wave vector q_in = K(sin th, −cos th) and outgoing wave vector q_out = K(sin th + s, cp) or K(sin th − s, cm). These phases, phip and phim respectively, are taken as premises. After k diffractions with the same wave-vector change, the beams recombine with phase difference Phi = k(phim − phip).
-/

open Real

namespace PhaseDifferenceOfAGratingEncoder

/-- For positive incidence angle th and positive displacements x and z, the phase difference of the recombined beams is the lateral term 4πmkx/p plus the height term kK(cp − cm)z. -/
theorem phase_difference_eq_lateral_plus_height_term (s th x z p m k K cm phim cp phip Phi : ℝ) (hs : 0 < s) (hth : 0 < th) (hx : 0 < x)
    (hz : 0 < z) (hp : 0 < p) (hm : 0 < m) (hk : 0 < k) (eK : K = 2 * π * m / (s * p))
    (ecm : cm = √(1 - (sin th - s) ^ 2))
    (ephim : phim = K * (sin th - (sin th - s)) * x + K * ((-cos th) - cm) * z)
    (ecp : cp = √(1 - (sin th + s) ^ 2))
    (ephip : phip = K * (sin th - (sin th + s)) * x + K * ((-cos th) - cp) * z)
    (ePhi : Phi = k * (phim - phip)) :
    Phi = 4 * π * m * k * x / p + k * K * (cp - cm) * z := by
  subst ePhi ephip ecp ephim ecm eK
  field_simp
  ring

/-- At normal incidence, the cosines of the diffraction angles of the orders +m and −m add up to 2√(1 − s²). -/
theorem sum_of_order_cosines_at_normal_incidence (s cs : ℝ) (hs : 0 < s) (ecs : cs = √(1 - s ^ 2)) :
    √(1 - (sin 0 + s) ^ 2) + √(1 - (sin 0 - s) ^ 2) = 2 * cs := by
  subst ecs
  simp
  ring

end PhaseDifferenceOfAGratingEncoder
